import Mathlib

/-!
# Lower unity-slope point of an enhancement-depletion inverter

An inverter has an enhancement-mode driver transistor with grounded source and a depletion-mode load transistor whose gate is tied to its source at the output. With g the gate-source voltage minus the threshold and V the drain-source voltage, each transistor carries the current K(gV − V²/2) in its triode range and Kg²/2 in saturation. The next stage draws no current.

On the lower part of the static transfer curve, the driver is in its triode range and the load is saturated. Equal currents then give v/2 + D²/(2Bv) for the input voltage minus the driver threshold. Here v is the output voltage, D is the magnitude of the load's negative threshold voltage, and B is the ratio of the driver's K to the load's K.
-/

open Real

namespace LowerUnitySlopePointOfAn

/-- At the output voltage D/√(3B), the derivative of the input voltage minus the driver threshold with respect to the output voltage is −1. -/
theorem deriv_input_overdrive_eq_neg_one (D B : ℝ) (hD : 0 < D) (hB : 0 < B) :
    deriv (fun v ↦ v / 2 + D ^ 2 / (2 * B * v)) (D / √(3 * B)) = -1 := by
  have hder : HasDerivAt (fun v ↦ v / 2 + D ^ 2 / (2 * B * v)) _ (D / √(3 * B)) :=
    ((hasDerivAt_id' _).div_const 2).fun_add ((hasDerivAt_const _ (D ^ 2)).fun_div ((hasDerivAt_id' _).const_mul (2 * B)) (by positivity))
  rw [hder.deriv]
  grind

/-- At the output voltage D/√(3B), the input voltage minus the driver threshold equals 2D/√(3B). -/
theorem input_overdrive_at_unity_slope (D B : ℝ) (hD : 0 < D) (hB : 0 < B) :
    D / √(3 * B) / 2 + D ^ 2 / (2 * B * (D / √(3 * B))) = 2 * D / √(3 * B) := by
  field_simp
  rw [Real.sq_sqrt (by positivity)]
  ring

end LowerUnitySlopePointOfAn
